import Mathlib

/-!
# Nonlocal electron temperature in an exponential drain field

Electrons drift steadily along y at the constant speed v through a channel of constant cross-section, without generation or loss. They have a parabolic isotropic band and a displaced Maxwell velocity distribution. The field force on an electron is f0·exp(y/l) for y ≤ 0 and zero for y > 0: f0 is the peak force, and l is the length over which the force grows by a factor e. The excess thermal energy of the electrons relaxes to the lattice with the constant time tau.

The temperature rise is written as the energy k(Te − TL), with Boltzmann's constant k, electron temperature Te and uniform lattice temperature TL. It stays bounded far upstream. Its value is th0 at y = 0, thy at a point y ≤ 0 and thd at a point y > 0. Lx = (5/3)·v·tau is the length over which the rise decays by a factor e behind the peak. The mean friction force against the drift of an electron at y < 0 is fric.
-/

open Real

namespace NonlocalElectronTemperatureInAnExponential

/-- In the exponential field, the temperature rise th0·exp(y/l) satisfies the energy balance per electron and unit length. 5/2 of its gradient equals the field force minus the loss to the lattice, (3/2)·thy/(v·tau). -/
theorem energy_balance_in_exponential_field (v tau l f0 y Lx th0 thy : ℝ) (hv : 0 < v) (htau : 0 < tau) (hl : 0 < l) (hf0 : 0 < f0)
    (eLx : Lx = 5 / 3 * v * tau) (eth0 : th0 = 2 / 5 * f0 * l * Lx / (l + Lx))
    (ethy : thy = th0 * exp (y / l)) :
    5 / 2 * deriv (fun y ↦ 2 / 5 * f0 * l * (5 / 3 * v * tau) / (l + 5 / 3 * v * tau) * exp (y / l)) y = f0 * exp (y / l) - 3 / 2 * thy / (v * tau) := by
  subst ethy eth0 eLx
  have hder : HasDerivAt (fun y ↦ 2 / 5 * f0 * l * (5 / 3 * v * tau) / (l + 5 / 3 * v * tau) * exp (y / l)) _ y :=
    ((hasDerivAt_id' _).div_const l).exp.const_mul (2 / 5 * f0 * l * (5 / 3 * v * tau) / (l + 5 / 3 * v * tau))
  rw [hder.deriv]
  field_simp
  ring

/-- In the field-free region behind the peak, the temperature rise th0·exp(−y/Lx) satisfies the energy balance in which only the loss to the lattice remains. -/
theorem energy_balance_behind_field_peak (v tau l f0 y Lx th0 thd : ℝ) (hv : 0 < v) (htau : 0 < tau) (hl : 0 < l) (hf0 : 0 < f0)
    (eLx : Lx = 5 / 3 * v * tau) (eth0 : th0 = 2 / 5 * f0 * l * Lx / (l + Lx))
    (ethd : thd = th0 * exp ((-y) / Lx)) :
    5 / 2 * deriv (fun y ↦ 2 / 5 * f0 * l * (5 / 3 * v * tau) / (l + 5 / 3 * v * tau) * exp ((-y) / (5 / 3 * v * tau))) y = (-(3 / 2)) * thd / (v * tau) := by
  subst ethd eth0 eLx
  have hder : HasDerivAt (fun y ↦ 2 / 5 * f0 * l * (5 / 3 * v * tau) / (l + 5 / 3 * v * tau) * exp ((-y) / (5 / 3 * v * tau))) _ y :=
    ((hasDerivAt_id' _).fun_neg.div_const (5 / 3 * v * tau)).exp.const_mul (2 / 5 * f0 * l * (5 / 3 * v * tau) / (l + 5 / 3 * v * tau))
  rw [hder.deriv]
  ring

/-- In the exponential field, the gradient of the temperature rise th0·exp(y/l) equals the field force on an electron minus the friction force fric. -/
theorem momentum_balance_in_exponential_field (v tau l f0 y Lx fric : ℝ) (hv : 0 < v) (htau : 0 < tau) (hl : 0 < l) (hf0 : 0 < f0)
    (eLx : Lx = 5 / 3 * v * tau)
    (efric : fric = f0 * exp (y / l) * (1 - 2 / 5 * Lx / (l + Lx))) :
    deriv (fun y ↦ 2 / 5 * f0 * l * (5 / 3 * v * tau) / (l + 5 / 3 * v * tau) * exp (y / l)) y = f0 * exp (y / l) - fric := by
  subst efric eLx
  have hder : HasDerivAt (fun y ↦ 2 / 5 * f0 * l * (5 / 3 * v * tau) / (l + 5 / 3 * v * tau) * exp (y / l)) _ y :=
    ((hasDerivAt_id' _).div_const l).exp.const_mul (2 / 5 * f0 * l * (5 / 3 * v * tau) / (l + 5 / 3 * v * tau))
  rw [hder.deriv]
  field_simp
  ring

/-- In the exponential field, 3/2 of the gradient of the temperature rise, multiplied by the drift speed, equals the frictional power fric·v minus the power (3/2)·thy/tau that an electron loses to the lattice. -/
theorem thermal_energy_balance_with_frictional_heating (v tau l f0 y Lx fric th0 thy : ℝ) (hv : 0 < v) (htau : 0 < tau) (hl : 0 < l)
    (hf0 : 0 < f0) (eLx : Lx = 5 / 3 * v * tau)
    (efric : fric = f0 * exp (y / l) * (1 - 2 / 5 * Lx / (l + Lx)))
    (eth0 : th0 = 2 / 5 * f0 * l * Lx / (l + Lx)) (ethy : thy = th0 * exp (y / l)) :
    3 / 2 * v * deriv (fun y ↦ 2 / 5 * f0 * l * (5 / 3 * v * tau) / (l + 5 / 3 * v * tau) * exp (y / l)) y = fric * v - 3 / 2 * thy / tau := by
  subst ethy eth0 efric eLx
  have hder : HasDerivAt (fun y ↦ 2 / 5 * f0 * l * (5 / 3 * v * tau) / (l + 5 / 3 * v * tau) * exp (y / l)) _ y :=
    ((hasDerivAt_id' _).div_const l).exp.const_mul (2 / 5 * f0 * l * (5 / 3 * v * tau) / (l + 5 / 3 * v * tau))
  rw [hder.deriv]
  field_simp
  ring

/-- At fixed peak force, field length and drift speed, the derivative of the logarithm of the peak temperature rise with respect to the logarithm of the relaxation time is l/(l + Lx). -/
theorem log_log_slope_of_peak_rise_in_relaxation_time (v tau l f0 Lx : ℝ) (hv : 0 < v) (htau : 0 < tau) (hl : 0 < l) (hf0 : 0 < f0)
    (eLx : Lx = 5 / 3 * v * tau) :
    tau * deriv (fun tau ↦ log (2 / 5 * f0 * l * (5 / 3 * v * tau) / (l + 5 / 3 * v * tau))) tau = l / (l + Lx) := by
  subst eLx
  have hder : HasDerivAt (fun tau ↦ log (2 / 5 * f0 * l * (5 / 3 * v * tau) / (l + 5 / 3 * v * tau))) _ tau :=
    ((((hasDerivAt_id' _).const_mul (5 / 3 * v)).const_mul (2 / 5 * f0 * l)).fun_div (((hasDerivAt_id' _).const_mul (5 / 3 * v)).const_add l) (by positivity)).log (by positivity)
  rw [hder.deriv]
  field_simp
  ring

/-- Halving the field length l at fixed peak force, drift speed and relaxation time multiplies the peak temperature rise by (l + Lx)/(l + 2·Lx). -/
theorem peak_rise_ratio_for_halved_field_length (v tau l f0 Lx th0 : ℝ) (hv : 0 < v) (htau : 0 < tau) (hl : 0 < l) (hf0 : 0 < f0)
    (eLx : Lx = 5 / 3 * v * tau) (eth0 : th0 = 2 / 5 * f0 * l * Lx / (l + Lx)) :
    2 / 5 * f0 * (l / 2) * (5 / 3 * v * tau) / (l / 2 + 5 / 3 * v * tau) / th0 = (l + Lx) / (l + 2 * Lx) := by
  subst eth0 eLx
  field_simp

end NonlocalElectronTemperatureInAnExponential
